import Mathlib

/-!
# CH₄ in a carbon slit pore: slope of the 9-3 wall potential and depth ratio at the merging width

A CH₄ molecule is modelled as a structureless particle between two rigid, parallel carbon walls. Each wall is assumed to exert the 9-3 potential V(z) = ep·[(2/15)(s/z)⁹ − (s/z)³], and the two potentials are assumed to add. Here z > 0 is the distance from the wall plane, ep > 0 is the energy parameter ε, and s > 0 is the length parameter. V1 is the derivative dV/dz. Dsym = (√10/3)·ep is the well depth of a single open wall, taken as given.

The two wells of a wide slit merge into one at the midplane when the wall planes are 2s apart. The midplane is then a distance s from each wall, and the well depth is −2V(s). The constant rc = 26/(5√10) ≈ 1.64 is the ratio of this depth to Dsym.
-/

open Real

namespace ChInACarbonSlitPore

/-- The derivative of the 9-3 wall potential with respect to the distance z from the wall is V1 = (3·ep/s)·[(s/z)⁴ − (2/5)(s/z)¹⁰]. -/
theorem wall_potential_derivative (z s ep V1 : ℝ) (hz : 0 < z) (hs : 0 < s) (hep : 0 < ep)
    (eV1 : V1 = deriv (fun z ↦ ep * (2 / 15 * (s / z) ^ 9 - (s / z) ^ 3)) z) :
    V1 = 3 * ep / s * ((s / z) ^ 4 - 2 / 5 * (s / z) ^ 10) := by
  subst eV1
  have hder : HasDerivAt (fun z ↦ ep * (2 / 15 * (s / z) ^ 9 - (s / z) ^ 3)) _ z :=
    (((((hasDerivAt_const _ s).fun_div (hasDerivAt_id' _) (by positivity)).fun_pow 9).const_mul (2 / 15)).fun_sub (((hasDerivAt_const _ s).fun_div (hasDerivAt_id' _) (by positivity)).fun_pow 3)).const_mul ep
  rw [hder.deriv]
  grind

/-- In a slit of width 2s, the depth −2V(s) of the potential at the midplane, divided by the open-wall depth Dsym = (√10/3)·ep, equals rc = 26/(5√10). -/
theorem midplane_depth_ratio_at_merging_width (s ep Dsym rc : ℝ) (hs : 0 < s) (hep : 0 < ep) (eDsym : Dsym = √10 / 3 * ep)
    (erc : rc = 26 / (5 * √10)) :
    (-2) * (ep * (2 / 15 * (s / s) ^ 9 - (s / s) ^ 3)) / Dsym = rc := by
  subst erc eDsym
  field_simp
  ring

end ChInACarbonSlitPore
